import Mathlib

/-!
# Contrast of two-beam EUV fringes: response to pitch and numerical aperture

Two mutually coherent, unpolarised plane waves of equal power and vacuum wavelength wl strike a resist at angles +θ and −θ to its normal. They form fringes of pitch p = wl/(2 sin θ). The resist has refractive index 1, attenuation is neglected, and the exposure I is proportional to the time-averaged squared electric field. The contrast C = (Imax − Imin)/(Imax + Imin) is then cos²θ = 1 − (wl/(2p))², so (wl/(2p))² is the contrast loss relative to light polarised along the lines, whose contrast is 1. The symbol s is the numerical aperture of the projection optics. At the finest pitch both beams lie at the aperture edge, so sin θ = s and C = 1 − s². The theorems take these contrast formulas as given and compute their derivatives with respect to p and s.
-/

open Real

namespace ContrastOfTwoBeamEuvFringes

/-- At fixed positive wavelength wl, the derivative of the unpolarised contrast 1 − (wl/(2p))² with respect to the pitch p > 0 equals twice the contrast loss (wl/(2p))² divided by p. -/
theorem deriv_unpolarised_contrast_wrt_pitch (p wl : ℝ) (hp : 0 < p) (hwl : 0 < wl) :
    deriv (fun p ↦ 1 - (wl / (2 * p)) ^ 2) p = 2 * (wl / (2 * p)) ^ 2 / p := by
  have hder : HasDerivAt (fun p ↦ 1 - (wl / (2 * p)) ^ 2) _ p :=
    (((hasDerivAt_const _ wl).fun_div ((hasDerivAt_id' _).const_mul 2) (by positivity)).fun_pow 2).const_sub 1
  rw [hder.deriv]
  ring

/-- The derivative of the unpolarised contrast at the finest pitch, 1 − s², with respect to the numerical aperture s > 0 equals −2s. -/
theorem deriv_finest_pitch_contrast_wrt_numerical_aperture (s : ℝ) (hs : 0 < s) :
    deriv (fun s ↦ 1 - s ^ 2) s = (-2) * s := by
  have hder : HasDerivAt (fun s ↦ 1 - s ^ 2) _ s :=
    ((hasDerivAt_id' _).fun_pow 2).const_sub 1
  rw [hder.deriv]
  ring

end ContrastOfTwoBeamEuvFringes
